import Mathlib

/-!
# Algebraic steps for the U(n) Casimir value and the Weyl–Paldus dimension formula

N electrons of total spin S occupy n orthonormal spatial orbitals. Two results are taken as premises. First, the quadratic Casimir operator of the orbital rotation group U(n) has the value C_S = N(n+2) − N²/2 − 2S(S+1). Second, with p = N/2 + S and q = N/2 − S, counting determinants gives the number of spin-S multiplets as

d_S = [(p+1)(n+1−q) − (n−p)q] · binom(n+1, q) · binom(n+1, p+1) / (n+1)².

In the first theorem, x is the spin S. In the second, x is the number of orbitals n, while y is p and w is q, the numbers of up and down electrons at spin projection M = S. All variables are taken to be positive real numbers.
-/

open Real

namespace AlgebraicStepsForTheUN

/-- For spin S = x > 0, the term 2S(S+1) increases by 4(S+1) when S is raised by one. This difference is C_S − C_{S+1} at fixed N and n. -/
theorem casimir_spin_term_difference (x : ℝ) (hx : 0 < x) :
    2 * (x + 1) * (x + 2) - 2 * x * (x + 1) = 4 * (x + 1) := by
  ring

/-- For positive n = x, p = y and q = w, the numerator (p+1)(n+1−q) − (n−p)q in the multiplet count d_S equals (n+1)(p+1−q). -/
theorem multiplet_count_numerator_factorization (x y w : ℝ) (hx : 0 < x) (hy : 0 < y) (hw : 0 < w) :
    (y + 1) * (x + 1 - w) - (x - y) * w = (x + 1) * (y + 1 - w) := by
  ring

end AlgebraicStepsForTheUN
